import Mathlib

/-!
# Steady oxygen profiles in a gel layer with zero-order consumption

A gel layer of height Hh takes up oxygen through its top face and rests on an impermeable base; x is the depth below the top face. Oxygen diffuses with constant diffusivity Dd in the gel, with flux −Dd·dC/dx, where C is the dissolved oxygen per volume of gel. Wherever C > 0, it is consumed at the constant rate rr per volume of gel, so in the steady state Dd·d²C/dx² = rr. Cs is the concentration dissolved in the gel at the top face, not the concentration in the air. Dd, Cs, rr and Hh are positive.

If oxygen reaches the base, the profile is C(x) = Cs − (rr/Dd)(Hh·x − x²/2). In a thicker layer, oxygen runs out at the skin depth delta = √(2·Dd·Cs/rr), and the skin profile is C(x) = Cs(1 − x/delta)² for 0 ≤ x ≤ delta. The theorems take these profiles as given.
-/

open Real

namespace SteadyOxygenProfilesInAGel

/-- The concentration profile of a layer in which oxygen reaches every depth has zero slope at the base, x = Hh. -/
theorem fully_oxidized_profile_slope_zero_at_base (Dd Cs rr Hh : ℝ) (hDd : 0 < Dd) (hCs : 0 < Cs) (hrr : 0 < rr) (hHh : 0 < Hh) :
    deriv (fun x ↦ Cs - rr / Dd * (Hh * x - x ^ 2 / 2)) Hh = 0 := by
  have hder : HasDerivAt (fun x ↦ Cs - rr / Dd * (Hh * x - x ^ 2 / 2)) _ Hh :=
    ((((hasDerivAt_id' _).const_mul Hh).fun_sub (((hasDerivAt_id' _).fun_pow 2).div_const 2)).const_mul (rr / Dd)).const_sub Cs
  rw [hder.deriv]
  ring

/-- The skin profile has zero slope at the skin depth, x = delta. -/
theorem skin_profile_slope_zero_at_skin_depth (Dd Cs rr delta : ℝ) (hDd : 0 < Dd) (hCs : 0 < Cs) (hrr : 0 < rr)
    (edelta : delta = √(2 * Dd * Cs / rr)) :
    deriv (fun x ↦ Cs * (1 - x / √(2 * Dd * Cs / rr)) ^ 2) delta = 0 := by
  subst edelta
  have hder : HasDerivAt (fun x ↦ Cs * (1 - x / √(2 * Dd * Cs / rr)) ^ 2) _ (√(2 * Dd * Cs / rr)) :=
    ((((hasDerivAt_id' _).div_const (√(2 * Dd * Cs / rr))).const_sub 1).fun_pow 2).const_mul Cs
  rw [hder.deriv]
  field_simp
  ring

/-- At the top face, x = 0, the skin profile takes the dissolved surface concentration Cs. -/
theorem skin_profile_at_top_face_eq_surface_concentration (Dd Cs rr : ℝ) (hDd : 0 < Dd) (hCs : 0 < Cs) (hrr : 0 < rr) :
    Cs * (1 - 0 / √(2 * Dd * Cs / rr)) ^ 2 = Cs := by
  ring

/-- For the skin profile, the diffusive flux of oxygen into the top face equals rr·delta, the consumption rate in the skin per unit area. -/
theorem surface_flux_eq_consumption_in_skin (Dd Cs rr delta : ℝ) (hDd : 0 < Dd) (hCs : 0 < Cs) (hrr : 0 < rr)
    (edelta : delta = √(2 * Dd * Cs / rr)) :
    (-Dd) * deriv (fun x ↦ Cs * (1 - x / √(2 * Dd * Cs / rr)) ^ 2) 0 = rr * delta := by
  subst edelta
  have hder : HasDerivAt (fun x ↦ Cs * (1 - x / √(2 * Dd * Cs / rr)) ^ 2) _ 0 :=
    ((((hasDerivAt_id' _).div_const (√(2 * Dd * Cs / rr))).const_sub 1).fun_pow 2).const_mul Cs
  rw [hder.deriv]
  grind

end SteadyOxygenProfilesInAGel
